import Mathlib

/-!
# Lower flammability limits of two fuels in air and Le Chatelier's rule

Air (oxygen fraction zz, otherwise nitrogen) carries two model fuels, C₃H₈O (1) and C₃H₆O (2), with mole fractions u1, u2. The lean ideal-gas mixture burns completely and adiabatically at constant pressure, releasing heats g1, g2 per mole of fuel. It is flammable when its temperature rise reaches th, common to all blends. The constant molar heat capacities are kC (CO₂), kW (H₂O vapour), kO (O₂), kN (N₂) and ka (air). Csum is the burnt gas's heat capacity per mole of unburnt gas; dd1 = 3kC+4kW−(9/2)kO−ka and dd2 = 3kC+3kW−4kO−ka. The pure fuels' lower flammability limits are lim1, lim2, also written p1, p2. In a blend, yy is fuel 1's molar share of the fuel. When two streams with fuel fractions u1, u2 and w1, w2 merge, yy is the first stream's share of the molar flow.
-/

open Real

namespace LowerFlammabilityLimitsOfTwoFuels

/-- The heat capacity of the burnt gas, summed over CO₂, H₂O, leftover O₂ and N₂, equals ka + dd1·u1 + dd2·u2. -/
theorem burnt_gas_heat_capacity_linear_in_fuel_fractions (u1 u2 kC kW kO kN zz Csum ka dd1 dd2 : ℝ) (hu1 : 0 < u1) (hu2 : 0 < u2) (hkC : 0 < kC)
    (hkW : 0 < kW) (hkO : 0 < kO) (hkN : 0 < kN) (hzz : 0 < zz)
    (eCsum : Csum = 3 * (u1 + u2) * kC + (4 * u1 + 3 * u2) * kW + (zz * (1 - u1 - u2) - 9 / 2 * u1 - 4 * u2) * kO + (1 - zz) * (1 - u1 - u2) * kN)
    (eka : ka = zz * kO + (1 - zz) * kN) (edd1 : dd1 = 3 * kC + 4 * kW - 9 / 2 * kO - ka)
    (edd2 : dd2 = 3 * kC + 3 * kW - 4 * kO - ka) :
    Csum = ka + dd1 * u1 + dd2 * u2 := by
  subst edd2 edd1 eka eCsum
  ring

/-- For fuel 1 alone at the mole fraction lim1 = ka·th/(g1 − th·dd1), the heat released divided by the heat capacity of the burnt gas equals the limit temperature rise th, provided the denominators are nonzero. -/
theorem fuel1_at_pure_limit_gives_limit_temperature_rise (g1 g2 kC kW kO kN th zz ka dd1 lim1 : ℝ) (hg1 : 0 < g1) (hg2 : 0 < g2) (hkC : 0 < kC)
    (hkW : 0 < kW) (hkO : 0 < kO) (hkN : 0 < kN) (hth : 0 < th) (hzz : 0 < zz)
    (hne : g1 - th * dd1 ≠ 0)
    (hne1 : 3 * (lim1 + 0) * kC + (4 * lim1 + 3 * 0) * kW + (zz * (1 - lim1 - 0) - 9 / 2 * lim1 - 4 * 0) * kO + (1 - zz) * (1 - lim1 - 0) * kN ≠ 0)
    (eka : ka = zz * kO + (1 - zz) * kN) (edd1 : dd1 = 3 * kC + 4 * kW - 9 / 2 * kO - ka)
    (elim1 : lim1 = ka * th / (g1 - th * dd1)) :
    (g1 * lim1 + g2 * 0) / (3 * (lim1 + 0) * kC + (4 * lim1 + 3 * 0) * kW + (zz * (1 - lim1 - 0) - 9 / 2 * lim1 - 4 * 0) * kO + (1 - zz) * (1 - lim1 - 0) * kN) = th := by
  subst elim1 edd1 eka
  grind

/-- For fuel 2 alone at the mole fraction lim2 = ka·th/(g2 − th·dd2), the heat released divided by the heat capacity of the burnt gas equals the limit temperature rise th, provided the denominators are nonzero. -/
theorem fuel2_at_pure_limit_gives_limit_temperature_rise (g1 g2 kC kW kO kN th zz ka dd2 lim2 : ℝ) (hg1 : 0 < g1) (hg2 : 0 < g2) (hkC : 0 < kC)
    (hkW : 0 < kW) (hkO : 0 < kO) (hkN : 0 < kN) (hth : 0 < th) (hzz : 0 < zz)
    (hne : g2 - th * dd2 ≠ 0)
    (hne1 : 3 * (0 + lim2) * kC + (4 * 0 + 3 * lim2) * kW + (zz * (1 - 0 - lim2) - 9 / 2 * 0 - 4 * lim2) * kO + (1 - zz) * (1 - 0 - lim2) * kN ≠ 0)
    (eka : ka = zz * kO + (1 - zz) * kN) (edd2 : dd2 = 3 * kC + 3 * kW - 4 * kO - ka)
    (elim2 : lim2 = ka * th / (g2 - th * dd2)) :
    (g1 * 0 + g2 * lim2) / (3 * (0 + lim2) * kC + (4 * 0 + 3 * lim2) * kW + (zz * (1 - 0 - lim2) - 9 / 2 * 0 - 4 * lim2) * kO + (1 - zz) * (1 - 0 - lim2) * kN) = th := by
  subst elim2 edd2 eka
  grind

/-- The weighted arithmetic mean of the pure limits minus their weighted harmonic mean, which is Le Chatelier's limit for the blend, equals yy·(1 − yy)·(p1 − p2)²/(yy·p2 + (1 − yy)·p1), provided the denominators are nonzero. -/
theorem arithmetic_mean_minus_le_chatelier_limit (p1 p2 yy : ℝ) (hp1 : 0 < p1) (hp2 : 0 < p2) (hyy : 0 < yy)
    (hne : yy / p1 + (1 - yy) / p2 ≠ 0) (hne1 : yy * p2 + (1 - yy) * p1 ≠ 0) :
    yy * p1 + (1 - yy) * p2 - 1 / (yy / p1 + (1 - yy) / p2) = yy * (1 - yy) * (p1 - p2) ^ 2 / (yy * p2 + (1 - yy) * p1) := by
  grind

/-- The flammability index, the sum of each fuel's mole fraction divided by its pure limit, evaluated at the flow-averaged composition of two streams equals the flow-weighted mean of the two streams' indices. -/
theorem flammability_index_of_merged_streams_is_flow_weighted_mean (u1 u2 p1 p2 w1 w2 yy : ℝ) (hu1 : 0 < u1) (hu2 : 0 < u2) (hp1 : 0 < p1) (hp2 : 0 < p2)
    (hw1 : 0 < w1) (hw2 : 0 < w2) (hyy : 0 < yy) :
    (yy * u1 + (1 - yy) * w1) / p1 + (yy * u2 + (1 - yy) * w2) / p2 = yy * (u1 / p1 + u2 / p2) + (1 - yy) * (w1 / p1 + w2 / p2) := by
  ring

/-- The limit ka·th/g1 of fuel 1, obtained by replacing the heat capacity of the burnt gas with that of air, falls short of lim1 by the signed fraction th·dd1/g1 of lim1. -/
theorem relative_drop_of_fuel1_limit_with_air_heat_capacity (g1 kC kW kO kN th zz ka dd1 lim1 : ℝ) (hg1 : 0 < g1) (hkC : 0 < kC) (hkW : 0 < kW)
    (hkO : 0 < kO) (hkN : 0 < kN) (hth : 0 < th) (hzz : 0 < zz) (hne : g1 - th * dd1 ≠ 0)
    (hne1 : lim1 ≠ 0) (eka : ka = zz * kO + (1 - zz) * kN)
    (edd1 : dd1 = 3 * kC + 4 * kW - 9 / 2 * kO - ka)
    (elim1 : lim1 = ka * th / (g1 - th * dd1)) :
    1 - ka * th / g1 / lim1 = th * dd1 / g1 := by
  subst elim1 edd1 eka
  grind

end LowerFlammabilityLimitsOfTwoFuels
